import Mathlib

/-!
# Buried fraction and tail length of a P adlayer on growing SiGe

A P adlayer covers a SiGe surface when the P supply is shut off, and growth continues without limit at the constant velocity vs. The crystal forming at the surface takes up P at a concentration equal to the areal density of the adlayer divided by the constant length ls. The adlayer also desorbs, with the rate constant ks. No P arrives from the gas, and buried P does not move.

In this model the P concentration falls exponentially with the thickness grown, with the decay length vs·ls/(vs + ks·ls), called the tail length. The fraction of the initial adlayer that is finally buried is vs/(vs + ks·ls). With bs = ks·ls/vs, the ratio of the desorption rate to the burial rate, this fraction is 1/(1 + bs).
-/

open Real

namespace BuriedFractionAndTailLengthOf

/-- The finally buried fraction equals 1 − bs plus the remainder bs²/(1 + bs). -/
theorem buried_fraction_eq_expansion_in_rate_ratio (bs : ℝ) (hbs : 0 < bs) :
    1 / (1 + bs) = 1 - bs + bs ^ 2 / (1 + bs) := by
  field_simp
  ring

/-- The finally buried fraction equals 1/bs − 1/bs² plus the remainder 1/(bs²(1 + bs)). -/
theorem buried_fraction_eq_expansion_in_inverse_rate_ratio (bs : ℝ) (hbs : 0 < bs) :
    1 / (1 + bs) = 1 / bs - 1 / bs ^ 2 + 1 / (bs ^ 2 * (1 + bs)) := by
  field_simp
  ring

/-- The logarithmic derivative of the finally buried fraction with respect to the growth velocity, ∂ln(fraction)/∂ln(vs), equals one minus that fraction. -/
theorem buried_fraction_velocity_exponent (vs ls ks : ℝ) (hvs : 0 < vs) (hls : 0 < ls) (hks : 0 < ks) :
    vs * deriv (fun vs ↦ log (vs / (vs + ks * ls))) vs = 1 - vs / (vs + ks * ls) := by
  have hder : HasDerivAt (fun vs ↦ log (vs / (vs + ks * ls))) _ vs :=
    ((hasDerivAt_id' _).fun_div ((hasDerivAt_id' _).add_const (ks * ls)) (by positivity)).log (by positivity)
  rw [hder.deriv]
  field_simp

/-- The logarithmic derivative of the tail length with respect to the length ls, ∂ln(tail length)/∂ln(ls), equals the finally buried fraction. -/
theorem tail_length_exponent_in_ls (vs ls ks : ℝ) (hvs : 0 < vs) (hls : 0 < ls) (hks : 0 < ks) :
    ls * deriv (fun ls ↦ log (vs * ls / (vs + ks * ls))) ls = vs / (vs + ks * ls) := by
  have hder : HasDerivAt (fun ls ↦ log (vs * ls / (vs + ks * ls))) _ ls :=
    (((hasDerivAt_id' _).const_mul vs).fun_div (((hasDerivAt_id' _).const_mul ks).const_add vs) (by positivity)).log (by positivity)
  rw [hder.deriv]
  field_simp
  ring

/-- The logarithmic derivative of the finally buried fraction with respect to the length ls, ∂ln(fraction)/∂ln(ls), equals minus the difference between one and that fraction. -/
theorem buried_fraction_exponent_in_ls (vs ls ks : ℝ) (hvs : 0 < vs) (hls : 0 < ls) (hks : 0 < ks) :
    ls * deriv (fun ls ↦ log (vs / (vs + ks * ls))) ls = -(1 - vs / (vs + ks * ls)) := by
  have hder : HasDerivAt (fun ls ↦ log (vs / (vs + ks * ls))) _ ls :=
    ((hasDerivAt_const _ vs).fun_div (((hasDerivAt_id' _).const_mul ks).const_add vs) (by positivity)).log (by positivity)
  rw [hder.deriv]
  field_simp
  ring

end BuriedFractionAndTailLengthOf
